import Mathlib

/-!
# Lattice energy of ionic crystals and the decomposition of a dihalide

A static ionic crystal at zero temperature and pressure has the molar Coulomb energy −a/r at the shortest cation–anion distance r. The repulsion decays exponentially with the length w. Zero slope of the total energy at the equilibrium distance y makes the repulsion (a·w/y²)·exp((y − r)/w). The lattice energy, which separates the crystal into resting gaseous ions, is taken as (a/x)·(1 − w/x) for a cation–anion distance x.

The reaction is MX₂ → MX + ½ X₂, with a metal M, a halogen X and free X₂ molecules. Per mole, u1 and u2 are the lattice energies of MX and MX₂, i2 is the energy to ionize M⁺ to M²⁺, ea is the energy released when an X atom binds an electron, and dd is the dissociation energy of X₂. Energies are counted from gaseous M⁺, X atoms and a free electron.
-/

open Real

namespace LatticeEnergyOfIonicCrystalsAnd

/-- At the equilibrium distance y, the Coulomb energy and the repulsion add up to −(a/y)·(1 − w/y). -/
theorem energy_at_equilibrium_distance (y w a : ℝ) (hy : 0 < y) (hw : 0 < w) (ha : 0 < a) :
    (-a) / y + a * w / y ^ 2 * exp ((y - y) / w) = (-a) / y * (1 - w / y) := by
  simp
  ring

/-- The derivative of the lattice energy (a/x)·(1 − w/x) with respect to the distance x is −(a/x²)·(1 − 2w/x). -/
theorem deriv_lattice_energy_wrt_distance (x w a : ℝ) (hx : 0 < x) (hw : 0 < w) (ha : 0 < a) :
    deriv (fun x ↦ a / x * (1 - w / x)) x = (-a) / x ^ 2 * (1 - 2 * w / x) := by
  have hder : HasDerivAt (fun x ↦ a / x * (1 - w / x)) _ x :=
    ((hasDerivAt_const _ a).fun_div (hasDerivAt_id' _) (by positivity)).fun_mul (((hasDerivAt_const _ w).fun_div (hasDerivAt_id' _) (by positivity)).const_sub 1)
  rw [hder.deriv]
  ring

/-- At a cation–anion distance of 2w, the lattice energy formula gives a/(4w). -/
theorem lattice_energy_at_twice_repulsion_length (w a : ℝ) (hw : 0 < w) (ha : 0 < a) :
    a / (2 * w) * (1 - w / (2 * w)) = a / (4 * w) := by
  field_simp
  ring

/-- The energy of MX and ½ X₂ minus that of MX₂ equals u2 − u1 + ea − dd/2 − i2. -/
theorem dihalide_decomposition_energy (i2 ea dd u1 u2 : ℝ) (hi2 : 0 < i2) (hea : 0 < ea) (hdd : 0 < dd) (hu1 : 0 < u1)
    (hu2 : 0 < u2) :
    (-ea) - u1 - dd / 2 - (i2 - 2 * ea - u2) = u2 - u1 + ea - dd / 2 - i2 := by
  ring

end LatticeEnergyOfIonicCrystalsAnd
